import Mathlib

/-!
# Attenuated Coulomb interaction: the long-range kernel in Fourier space and the quadratic pair sum

In atomic units, the Coulomb kernel 1/r between point charges (electrons and nuclei) is split into a short-range part erfc(wr)/r and a long-range part erf(wr)/r. Here r is the distance and w > 0 is the attenuation parameter, an inverse length. The long-range part is (2/√π) times the integral of exp(−u²r²) over u from 0 to w. Its Fourier transform is 4π·exp(−k²/(4w²))/k², where k is the magnitude of the wave vector.

For small w, the long-range part expands as 2w/√π − 2w³r²/(3√π) + …, so the w³ term of the long-range energy contains the sum over pairs of charge products times squared distances. For three particles, e1, e2, e3 are the signed charges, and x1, x2, x3 are their coordinates along one Cartesian axis.
-/

open Real

namespace AttenuatedCoulombInteractionTheLongRange

/-- For k > 0 and w > 0, the derivative of the Fourier-space long-range kernel 4π·exp(−k²/(4w²))/k² with respect to the attenuation parameter w is 2π·exp(−k²/(4w²))/w³. -/
theorem long_range_fourier_kernel_deriv_wrt_attenuation (k w : ℝ) (hk : 0 < k) (hw : 0 < w) :
    deriv (fun w ↦ 4 * π * exp ((-k ^ 2) / (4 * w ^ 2)) / k ^ 2) w = 2 * π * exp ((-k ^ 2) / (4 * w ^ 2)) / w ^ 3 := by
  have hder : HasDerivAt (fun w ↦ 4 * π * exp ((-k ^ 2) / (4 * w ^ 2)) / k ^ 2) _ w :=
    (((hasDerivAt_const _ (-k ^ 2)).fun_div (((hasDerivAt_id' _).fun_pow 2).const_mul 4) (by positivity)).exp.const_mul (4 * π)).div_const (k ^ 2)
  rw [hder.deriv]
  field_simp
  ring

/-- For three charges and one Cartesian axis, the sum over pairs of the charge product times the squared coordinate difference equals the total charge times the second moment of the charges along that axis, minus the square of the dipole component along that axis. -/
theorem three_charge_pair_sum_eq_charge_mul_second_moment_sub_dipole_sq (x1 x2 x3 e1 e2 e3 : ℝ) :
    e1 * e2 * (x1 - x2) ^ 2 + e1 * e3 * (x1 - x3) ^ 2 + e2 * e3 * (x2 - x3) ^ 2 = (e1 + e2 + e3) * (e1 * x1 ^ 2 + e2 * x2 ^ 2 + e3 * x3 ^ 2) - (e1 * x1 + e2 * x2 + e3 * x3) ^ 2 := by
  ring

end AttenuatedCoulombInteractionTheLongRange
